import Mathlib

/-!
# Kohn–Sham inversion for a two-electron singlet: two model densities

A two-electron atom with a spherical singlet ground state is described, in Hartree atomic units, by one doubly occupied Kohn–Sham orbital φ = √(n/2), where n is the density and r the distance from the nucleus. The kinetic energy density is (dn/dr)²/(8n).

The first model is the exponential density ne = (2w³/π)·exp(−2wr), with orbital exponent w.

The second assumes φ ∝ (1 + r/s)ᵇ·exp(−κr) for nuclear charge q and ionisation energy I. The density tail fixes κ = √(2I) and b = (q − 1)/κ − 1, and the nuclear cusp fixes the length s = b/(κ − q). Inverting the orbital equation gives the potential vₛ = −q/r + 1/(r + s) + p/(r + s)², with p = b(b − 1)/2. The effective charge is −r·vₛ. The theorems take r, w, q, s and p positive.
-/

open Real

namespace KohnShamInversionForATwo

/-- For the exponential density ne = (2w³/π)·exp(−2wr), the kinetic energy density (d(ne)/dr)²/(8·ne) equals w²·ne/2. -/
theorem kinetic_energy_density_of_exponential_density (r w ne : ℝ) (hr : 0 < r) (hw : 0 < w) (ene : ne = 2 * w ^ 3 / π * exp ((-2) * w * r)) :
    (deriv (fun r ↦ 2 * w ^ 3 / π * exp ((-2) * w * r)) r) ^ 2 / (8 * ne) = w ^ 2 * ne / 2 := by
  subst ene
  have hder : HasDerivAt (fun r ↦ 2 * w ^ 3 / π * exp ((-2) * w * r)) _ r :=
    ((hasDerivAt_id' _).const_mul ((-2) * w)).exp.const_mul (2 * w ^ 3 / π)
  rw [hder.deriv]
  field_simp
  ring

/-- The effective charge q − r/(r + s) − p·r/(r + s)² of the second model has the derivative −((s − p)·r + s·(s + p))/(r + s)³ with respect to r. -/
theorem radial_derivative_of_effective_charge (r s q p : ℝ) (hr : 0 < r) (hs : 0 < s) (hq : 0 < q) (hp : 0 < p) :
    deriv (fun r ↦ q - r / (r + s) - p * r / (r + s) ^ 2) r = (-((s - p) * r + s * (s + p))) / (r + s) ^ 3 := by
  have hder : HasDerivAt (fun r ↦ q - r / (r + s) - p * r / (r + s) ^ 2) _ r :=
    (((hasDerivAt_id' _).fun_div ((hasDerivAt_id' _).add_const s) (by positivity)).const_sub q).fun_sub (((hasDerivAt_id' _).const_mul p).fun_div (((hasDerivAt_id' _).add_const s).fun_pow 2) (by positivity))
  rw [hder.deriv]
  field_simp
  ring

end KohnShamInversionForATwo
